import Mathlib

/-!
# Numerical widening of a particle size distribution in a sectional growth model

Silica particles in a CVD reactor grow in diameter at the constant speed g and are counted in diameter sections of uniform width w. Growth is the only process. In each time step d, an explicit first-order upwind rule moves a fraction p = g·d/w of the particles in every section up by one section width and leaves the rest in place. Before a step, m1 is the number-weighted mean of the diameter and m2 that of its square. T is the total growth time, and Vs = g·T·w·(1 − g·d/w) is the variance that the rule adds to the diameter distribution over this time. The response factor of Vs to a quantity is the derivative of Vs with respect to that quantity, the others held fixed, times the quantity and divided by Vs, for Vs ≠ 0.
-/

open Real

namespace NumericalWideningOfAParticleSize

/-- The mean square diameter after a step, minus the square of the new mean diameter, equals the variance before the step plus w²·p·(1 − p). -/
theorem variance_after_one_upwind_step (p w m1 m2 : ℝ) (hp : 0 < p) (hw : 0 < w) (hm1 : 0 < m1) (hm2 : 0 < m2) :
    (1 - p) * m2 + p * (m2 + 2 * w * m1 + w ^ 2) - (m1 + p * w) ^ 2 = m2 - m1 ^ 2 + w ^ 2 * p * (1 - p) := by
  ring

/-- The number of steps T/d times the variance added per step, with the moved fraction written as g·d/w, equals g·T·w·(1 − g·d/w). -/
theorem added_variance_over_growth_time (w g d T Vs : ℝ) (hw : 0 < w) (hg : 0 < g) (hd : 0 < d) (hT : 0 < T)
    (eVs : Vs = g * T * w * (1 - g * d / w)) :
    T / d * w ^ 2 * (g * d / w) * (1 - g * d / w) = Vs := by
  subst eVs
  field_simp

/-- The response factor of the added variance to the time step is −p/(1 − p), where p = g·d/w is the fraction moved per step. -/
theorem response_of_added_variance_to_time_step (w g d T Vs : ℝ) (hw : 0 < w) (hg : 0 < g) (hd : 0 < d) (hT : 0 < T) (hne : Vs ≠ 0)
    (hne1 : 1 - g * d / w ≠ 0) (eVs : Vs = g * T * w * (1 - g * d / w)) :
    d * deriv (fun d ↦ g * T * w * (1 - g * d / w)) d / Vs = (-(g * d / w)) / (1 - g * d / w) := by
  subst eVs
  have hder : HasDerivAt (fun d ↦ g * T * w * (1 - g * d / w)) _ d :=
    ((((hasDerivAt_id' _).const_mul g).div_const w).const_sub 1).const_mul (g * T * w)
  rw [hder.deriv]
  field_simp

/-- The response factor of the added variance to the section width is 1/(1 − p), where p = g·d/w is the fraction moved per step. -/
theorem response_of_added_variance_to_section_width (w g d T Vs : ℝ) (hw : 0 < w) (hg : 0 < g) (hd : 0 < d) (hT : 0 < T) (hne : Vs ≠ 0)
    (hne1 : 1 - g * d / w ≠ 0) (eVs : Vs = g * T * w * (1 - g * d / w)) :
    w * deriv (fun w ↦ g * T * w * (1 - g * d / w)) w / Vs = 1 / (1 - g * d / w) := by
  subst eVs
  have hder : HasDerivAt (fun w ↦ g * T * w * (1 - g * d / w)) _ w :=
    ((hasDerivAt_id' _).const_mul (g * T)).fun_mul (((hasDerivAt_const _ (g * d)).fun_div (hasDerivAt_id' _) (by positivity)).const_sub 1)
  rw [hder.deriv]
  field_simp
  ring

/-- At fixed growth time, the response factor of the added variance to the growth speed is (1 − 2p)/(1 − p), where p = g·d/w is the fraction moved per step. -/
theorem response_of_added_variance_to_growth_speed (w g d T Vs : ℝ) (hw : 0 < w) (hg : 0 < g) (hd : 0 < d) (hT : 0 < T) (hne : Vs ≠ 0)
    (hne1 : 1 - g * d / w ≠ 0) (eVs : Vs = g * T * w * (1 - g * d / w)) :
    g * deriv (fun g ↦ g * T * w * (1 - g * d / w)) g / Vs = (1 - 2 * g * d / w) / (1 - g * d / w) := by
  subst eVs
  have hder : HasDerivAt (fun g ↦ g * T * w * (1 - g * d / w)) _ g :=
    (((hasDerivAt_id' _).mul_const T).mul_const w).fun_mul ((((hasDerivAt_id' _).mul_const d).div_const w).const_sub 1)
  rw [hder.deriv]
  field_simp
  ring

/-- The response factor of the added variance to the total growth time is 1. -/
theorem response_of_added_variance_to_growth_time (w g d T Vs : ℝ) (hw : 0 < w) (hg : 0 < g) (hd : 0 < d) (hT : 0 < T) (hne : Vs ≠ 0)
    (eVs : Vs = g * T * w * (1 - g * d / w)) :
    T * deriv (fun T ↦ g * T * w * (1 - g * d / w)) T / Vs = 1 := by
  subst eVs
  have hder : HasDerivAt (fun T ↦ g * T * w * (1 - g * d / w)) _ T :=
    (((hasDerivAt_id' _).const_mul g).mul_const w).mul_const (1 - g * d / w)
  rw [hder.deriv]
  grind

end NumericalWideningOfAParticleSize
